import Mathlib

/-!
# Series resistance and the effective weight in a NAND string

A NAND string stores an analogue weight as the conductance G of one selected cell. The same current flows through all elements of the string, and at small bias each acts as a resistor. Rs is the summed resistance of all elements except the selected cell. The effective weight, the string current divided by the string voltage in the limit of small bias, is then G / (1 + G * Rs). Changes of Rs leave G unchanged; dR is a finite increase of Rs, and Gt is a wanted value of the effective weight.

For a transistor channel in the string, u and w are the potentials at its source-line and bit-line ends, P is the gate voltage minus the threshold voltage, and b is the gain factor. The channel current, positive from the bit-line end to the source-line end, is taken as b * ((P - u)^2 - (P - w)^2) / 2.
-/

open Real

namespace SeriesResistanceAndTheEffectiveWeight

/-- The channel current equals the gain factor times the potential difference between the channel's ends times P minus the mean of the two end potentials. -/
theorem channel_current_eq_voltage_step_form (b P u w : ℝ) (hb : 0 < b) (hP : 0 < P) (hu : 0 < u) (hw : 0 < w) :
    b * ((P - u) ^ 2 - (P - w) ^ 2) / 2 = b * (w - u) * (P - (u + w) / 2) := by
  ring

/-- With the source-line end at potential zero, the derivative of the channel current with respect to the potential w of the bit-line end, taken at w = 0, is b * P. -/
theorem channel_conductance_at_zero_bias (b P : ℝ) (hb : 0 < b) (hP : 0 < P) :
    deriv (fun w ↦ b * ((P - 0) ^ 2 - (P - w) ^ 2) / 2) 0 = b * P := by
  have hder : HasDerivAt (fun w ↦ b * ((P - 0) ^ 2 - (P - w) ^ 2) / 2) _ 0 :=
    (((((hasDerivAt_id' _).const_sub P).fun_pow 2).const_sub ((P - 0) ^ 2)).const_mul b).div_const 2
  rw [hder.deriv]
  ring

/-- The derivative of the effective weight with respect to the cell conductance G, at fixed series resistance Rs, is 1 / (1 + G * Rs)^2. -/
theorem deriv_effective_weight_wrt_cell_conductance (G Rs : ℝ) (hG : 0 < G) (hRs : 0 < Rs) :
    deriv (fun G ↦ G / (1 + G * Rs)) G = 1 / (1 + G * Rs) ^ 2 := by
  have hder : HasDerivAt (fun G ↦ G / (1 + G * Rs)) _ G :=
    (hasDerivAt_id' _).fun_div (((hasDerivAt_id' _).mul_const Rs).const_add 1) (by positivity)
  rw [hder.deriv]
  ring

/-- The derivative of the effective weight with respect to the series resistance Rs, divided by the effective weight, equals minus the effective weight. -/
theorem relative_deriv_effective_weight_wrt_series_resistance (G Rs : ℝ) (hG : 0 < G) (hRs : 0 < Rs) :
    deriv (fun Rs ↦ G / (1 + G * Rs)) Rs / (G / (1 + G * Rs)) = (-G) / (1 + G * Rs) := by
  have hder : HasDerivAt (fun Rs ↦ G / (1 + G * Rs)) _ Rs :=
    (hasDerivAt_const _ G).fun_div (((hasDerivAt_id' _).const_mul G).const_add 1) (by positivity)
  rw [hder.deriv]
  field_simp
  ring

/-- When the series resistance grows from Rs to Rs + dR, the relative change of the effective weight is -x / (1 + x), where x is the initial effective weight times dR. -/
theorem relative_weight_change_for_finite_resistance_increase (G Rs dR : ℝ) (hG : 0 < G) (hRs : 0 < Rs) (hdR : 0 < dR) :
    G / (1 + G * (Rs + dR)) / (G / (1 + G * Rs)) - 1 = (-(G * dR / (1 + G * Rs))) / (1 + G * dR / (1 + G * Rs)) := by
  field_simp
  ring

/-- A cell conductance of Gt / (1 - Gt * Rs) gives the effective weight Gt at series resistance Rs, provided that the denominators are nonzero. -/
theorem effective_weight_eq_target_of_corrected_conductance (Rs Gt : ℝ) (hRs : 0 < Rs) (hGt : 0 < Gt) (hne : 1 + Rs * Gt / (1 - Gt * Rs) ≠ 0)
    (hne1 : 1 - Gt * Rs ≠ 0) :
    Gt / (1 - Gt * Rs) / (1 + Rs * Gt / (1 - Gt * Rs)) = Gt := by
  field_simp
  ring

end SeriesResistanceAndTheEffectiveWeight
